import Mathlib

/-!
# Radial moments of a hydrogen-like atom: algebraic steps of the Kramers–Pasternack recursion and the Pasternack inversion

One electron is bound to a fixed point nucleus of charge number Zs (nonrelativistic, atomic units), with principal quantum number ns and orbital quantum number ls. The theorems treat these three as positive reals; lam = 2·ls+1. With x = 2·Zs·r/ns and normalised radial density w(x), the scaled moment of order s is M(s) = ∫xˢw dx, so M(0) = 1 and ⟨rˢ⟩ = (ns/(2·Zs))ˢ·M(s).

Mneg, Mone, Mtwo are the closed forms of M(−1), M(1), M(2); fp1, fp2, fn2, fn3 are those of ⟨r⟩, ⟨r²⟩, ⟨r⁻²⟩, ⟨r⁻³⟩.

Taken as given are the Kramers–Pasternack recursion, for integers s ≥ −2·ls,
(s+1)·M(s) − 2·ns·(2s+1)·M(s−1) + s·(lam²−s²)·M(s−2) = 0,
and the Pasternack inversion, for integers 0 ≤ k ≤ 2·ls,
⟨r^(−k−2)⟩ = (2·Zs/ns)^(2k+1)·⟨r^(k−1)⟩/D(k), where D(k) = (lam−k)(lam−k+1)⋯(lam+k).
-/

open Real

namespace RadialMomentsOfAHydrogenLike

/-- The four coefficients (lam+1)·lam, −(s+1)(lam+1), (s+1)·s and −(lam²−1) add up to s·(s−lam). They are the coefficients of A·x^(s+lam) in the recursion's boundary term f·w″ − f′·w′ + f″·w − 4Q·f·w, where primes denote d/dx, f = x^(s+1), Q = ls(ls+1)/x² − ns/x + 1/4, and w begins as A·x^(lam+1) at the origin. -/
theorem boundary_term_leading_coefficients_sum (ls s lam : ℝ) (hls : 0 < ls) (elam : lam = 2 * ls + 1) :
    (lam + 1) * lam - (s + 1) * (lam + 1) + (s + 1) * s - (lam ^ 2 - 1) = s * (s - lam) := by
  subst elam
  ring

/-- The closed forms M(−1) = 1/(2·ns) and M(1) = 3·ns − ls(ls+1)/ns satisfy the recursion at s = 1, namely 2·M(1) = 6·ns − (lam²−1)·M(−1). -/
theorem first_scaled_moment_satisfies_recursion (ns ls Mneg Mone lam : ℝ) (hns : 0 < ns) (hls : 0 < ls) (eMneg : Mneg = 1 / (2 * ns))
    (eMone : Mone = 3 * ns - ls * (ls + 1) / ns) (elam : lam = 2 * ls + 1) :
    2 * Mone = 6 * ns - (lam ^ 2 - 1) * Mneg := by
  subst elam eMone eMneg
  ring

/-- The closed forms M(1) = 3·ns − ls(ls+1)/ns and M(2) = 10·ns² + 2 − 6·ls(ls+1) satisfy the recursion at s = 2, namely 3·M(2) = 10·ns·M(1) − 2(lam²−4). -/
theorem second_scaled_moment_satisfies_recursion (ns ls Mone Mtwo lam : ℝ) (hns : 0 < ns) (hls : 0 < ls)
    (eMone : Mone = 3 * ns - ls * (ls + 1) / ns)
    (eMtwo : Mtwo = 10 * ns ^ 2 + 2 - 6 * ls * (ls + 1)) (elam : lam = 2 * ls + 1) :
    3 * Mtwo = 10 * ns * Mone - 2 * (lam ^ 2 - 4) := by
  subst elam eMtwo eMone
  field_simp
  ring

/-- Multiplying M(−1) = 1/(2·ns) by the scale factor 2·Zs/ns gives Zs/ns², the closed form of ⟨r⁻¹⟩. -/
theorem mean_inverse_radius_from_scaled_moment (Zs ns Mneg : ℝ) (hZs : 0 < Zs) (hns : 0 < ns) (eMneg : Mneg = 1 / (2 * ns)) :
    2 * Zs / ns * Mneg = Zs / ns ^ 2 := by
  subst eMneg
  ring

/-- Multiplying the closed form of M(1) by the scale factor ns/(2·Zs) gives [3·ns² − ls(ls+1)]/(2·Zs), the closed form of ⟨r⟩. -/
theorem mean_radius_from_scaled_moment (Zs ns ls Mone fp1 : ℝ) (hZs : 0 < Zs) (hns : 0 < ns) (hls : 0 < ls)
    (eMone : Mone = 3 * ns - ls * (ls + 1) / ns)
    (efp1 : fp1 = (3 * ns ^ 2 - ls * (ls + 1)) / (2 * Zs)) :
    ns / (2 * Zs) * Mone = fp1 := by
  subst efp1 eMone
  field_simp

/-- Multiplying the closed form of M(2) by the scale factor (ns/(2·Zs))² gives ns²·[5·ns² + 1 − 3·ls(ls+1)]/(2·Zs²), the closed form of ⟨r²⟩. -/
theorem mean_square_radius_from_scaled_moment (Zs ns ls Mtwo fp2 : ℝ) (hZs : 0 < Zs) (hns : 0 < ns) (hls : 0 < ls)
    (eMtwo : Mtwo = 10 * ns ^ 2 + 2 - 6 * ls * (ls + 1))
    (efp2 : fp2 = ns ^ 2 * (5 * ns ^ 2 + 1 - 3 * ls * (ls + 1)) / (2 * Zs ^ 2)) :
    (ns / (2 * Zs)) ^ 2 * Mtwo = fp2 := by
  subst efp2 eMtwo
  ring

/-- The right side of the inversion at k = 0, with ⟨r⁻¹⟩ = Zs/ns² and D(0) = lam, equals Zs²/[ns³·(ls+1/2)], the closed form of ⟨r⁻²⟩. -/
theorem mean_inverse_square_radius_from_inversion (Zs ns ls fn2 lam : ℝ) (hZs : 0 < Zs) (hns : 0 < ns) (hls : 0 < ls)
    (efn2 : fn2 = Zs ^ 2 / (ns ^ 3 * (ls + 1 / 2))) (elam : lam = 2 * ls + 1) :
    2 * Zs / ns * (Zs / ns ^ 2) / lam = fn2 := by
  subst elam efn2
  field_simp

/-- The right side of the inversion at k = 1, with ⟨r⁰⟩ = 1 and nonzero D(1) = lam·(lam²−1), equals Zs³/[ns³·ls·(ls+1/2)(ls+1)], the closed form of ⟨r⁻³⟩. -/
theorem mean_inverse_cube_radius_from_inversion (Zs ns ls fn3 lam : ℝ) (hZs : 0 < Zs) (hns : 0 < ns) (hls : 0 < ls)
    (hne : lam * (lam ^ 2 - 1) ≠ 0)
    (efn3 : fn3 = Zs ^ 3 / (ns ^ 3 * ls * (ls + 1 / 2) * (ls + 1))) (elam : lam = 2 * ls + 1) :
    (2 * Zs / ns) ^ 3 / (lam * (lam ^ 2 - 1)) = fn3 := by
  subst elam efn3
  grind

end RadialMomentsOfAHydrogenLike
